import Mathlib

/-!
# Screening and the G₀W₀ gap of a two-electron double quantum dot

Two electrons in two identical silicon quantum dots are modelled as a half-filled Hubbard dimer at zero temperature, with ħ = 1. In the theorems, tt > 0 is the tunnel coupling t (hopping matrix element −t), uu > 0 is the on-site repulsion U, and w is the frequency ω.

The following expressions are taken as premises. From a restricted Hartree–Fock start, the polarisability along the antibonding vector (1, −1)/√2, which describes charge transfer between the dots, is P(ω) = 4t/(ω² − 4t²). The random-phase screened interaction in this channel is W₋(ω) = U/(1 − U·P(ω)). The G₀W₀ gap is √((h + 2t)² + 4g²) − h, where h is the charge-transfer excitation energy and g² is the residue of the correlation self-energy's pole. Keeping only the opposite-spin bubble at second order in U gives h = 2t and g² = U²/4. The exact charge gap is √(U² + 16t²) − 2t.
-/

open Real

namespace ScreeningAndTheGWGap

/-- At a positive frequency ω where the denominators do not vanish, the screened interaction U/(1 − 4tU/(ω² − 4t²)) equals the bare repulsion U plus the pole term 4tU²/(ω² − 4t² − 4tU). -/
theorem screened_interaction_eq_bare_plus_pole_term (tt uu w : ℝ) (htt : 0 < tt) (huu : 0 < uu) (hw : 0 < w)
    (hne : 1 - 4 * tt * uu / (w ^ 2 - 4 * tt ^ 2) ≠ 0) (hne1 : w ^ 2 - 4 * tt ^ 2 ≠ 0)
    (hne2 : w ^ 2 - 4 * tt ^ 2 - 4 * tt * uu ≠ 0) :
    uu / (1 - 4 * tt * uu / (w ^ 2 - 4 * tt ^ 2)) = uu + 4 * tt * uu ^ 2 / (w ^ 2 - 4 * tt ^ 2 - 4 * tt * uu) := by
  grind

/-- With the opposite-spin values h = 2t and g² = U²/4, the gap expression √((h + 2t)² + 4g²) − h equals the exact gap √(U² + 16t²) − 2t. -/
theorem gap_formula_with_opposite_spin_bubble_eq_exact_gap (tt uu : ℝ) (htt : 0 < tt) (huu : 0 < uu) :
    √((2 * tt + 2 * tt) ^ 2 + 4 * (uu ^ 2 / 4)) - 2 * tt = √(uu ^ 2 + 16 * tt ^ 2) - 2 * tt := by
  ring

/-- At zero frequency, the screened interaction in the charge-transfer channel is W₋(0) = Ut/(t + U). -/
theorem static_screened_interaction_closed_form (tt uu : ℝ) (htt : 0 < tt) (huu : 0 < uu)
    (hne : 1 - 4 * tt * uu / (0 ^ 2 - 4 * tt ^ 2) ≠ 0) (hne1 : 0 ^ 2 - 4 * tt ^ 2 ≠ 0) :
    uu / (1 - 4 * tt * uu / (0 ^ 2 - 4 * tt ^ 2)) = uu * tt / (tt + uu) := by
  grind

end ScreeningAndTheGWGap
